import Mathlib

/-!
# Lateral collapse of two elastic lines: deflection and energy release

Two parallel, equal elastic lines of rectangular section stand on a rigid base, with a gap gg between their side walls when upright. Bent towards each other, they adhere from height ell to the top; the part below, of length ell, is free. The material is linear elastic and isotropic, slopes are small, and there is no strain along the lines.

In pure bending, each line's deflection towards the other at height y above the base is gg/2 · (3(y/ell)² − 2(y/ell)³) for 0 ≤ y ≤ ell.

With shear of the free parts included, the elastic energy released per unit increase of ell is proportional to R = (3ell² + q²)/(ell³ + q²·ell)². Here q > 0 is a length with q² = 12b²/(5(1 − ν)), b is the line width and ν is Poisson's ratio.
-/

open Real

namespace LateralCollapseOfTwoElasticLines

/-- At the lower edge of the joint, y = ell, the deflection formula gives half the gap. -/
theorem deflection_at_joint_edge_eq_half_gap (ell gg : ℝ) (hell : 0 < ell) (hgg : 0 < gg) :
    gg / 2 * (3 * (ell / ell) ^ 2 - 2 * (ell / ell) ^ 3) = gg / 2 := by
  field_simp
  ring

/-- The derivative of the pure-bending deflection with respect to the height y is 3·gg·y·(ell − y)/ell³. -/
theorem slope_of_free_part (y ell gg : ℝ) (hy : 0 < y) (hell : 0 < ell) (hgg : 0 < gg) :
    deriv (fun y ↦ gg / 2 * (3 * (y / ell) ^ 2 - 2 * (y / ell) ^ 3)) y = 3 * gg * y * (ell - y) / ell ^ 3 := by
  have hder : HasDerivAt (fun y ↦ gg / 2 * (3 * (y / ell) ^ 2 - 2 * (y / ell) ^ 3)) _ y :=
    (((((hasDerivAt_id' _).div_const ell).fun_pow 2).const_mul 3).fun_sub ((((hasDerivAt_id' _).div_const ell).fun_pow 3).const_mul 2)).const_mul (gg / 2)
  rw [hder.deriv]
  grind

/-- The numerator of dR/d(ell), taken over the denominator (ell³ + q²·ell)³, expands to −12ell⁴ − 6q²ell² − 2q⁴. -/
theorem energy_release_derivative_numerator_expansion (ell q : ℝ) (hell : 0 < ell) (hq : 0 < q) :
    6 * ell * (ell ^ 3 + q ^ 2 * ell) - 2 * (3 * ell ^ 2 + q ^ 2) ^ 2 = (-12) * ell ^ 4 - 6 * q ^ 2 * ell ^ 2 - 2 * q ^ 4 := by
  ring

end LateralCollapseOfTwoElasticLines
